import Mathlib

/-!
# Steady surface composition of a binary alloy under preferential sputtering

An A–B alloy with bulk A fraction b is sputtered, its surface receding at constant speed vs. Diffusion is Fickian with constant coefficient Ds, without segregation. The surface A fraction c alone controls emission: the emitted A fraction is f(c) = rs·c/(1+(rs−1)c), with rs the A-to-B ratio of yield coefficients. In the continuum, prof is the A fraction at depth x below the moving surface, q its surface value; css is the steady surface fraction.

A two-layer model has A fractions u0 (surface) and u1 (beneath, steady value c1s), their time derivatives rate0 and rate1, and fs = f(u0). Per site, surface atoms leave at rate ws = vs/a (a: layer thickness) and are replaced from the second layer, which the bulk refills; the two layers swap atoms at rate Gs. With Ps = ws/Gs, a semi-infinite chain of such layers has decay length a/ln(1+Ps).
-/

open Real

namespace SteadySurfaceCompositionOfABinary

/-- The derivative of the emitted A fraction f with respect to the surface fraction u0 is rs/(1+(rs−1)·u0)². -/
theorem emitted_fraction_derivative (rs u0 : ℝ) (hrs : 0 < rs) (hu0 : 0 < u0) (hne : 1 + (rs - 1) * u0 ≠ 0)
    (hne1 : (1 + (rs - 1) * u0) ^ 2 ≠ 0) :
    deriv (fun u0 ↦ rs * u0 / (1 + (rs - 1) * u0)) u0 = rs / (1 + (rs - 1) * u0) ^ 2 := by
  have hder : HasDerivAt (fun u0 ↦ rs * u0 / (1 + (rs - 1) * u0)) _ u0 :=
    ((hasDerivAt_id' _).const_mul rs).fun_div (((hasDerivAt_id' _).const_mul (rs - 1)).const_add 1) hne
  rw [hder.deriv]
  ring

/-- For the profile prof = b + (q−b)·exp(−vs·x/Ds), the flux of A towards the surface divided by the atom density, Ds·d(prof)/dx + vs·prof, equals vs·b at every depth x > 0. -/
theorem exponential_profile_carries_bulk_flux (x Ds vs b q prof : ℝ) (hx : 0 < x) (hDs : 0 < Ds) (hvs : 0 < vs) (hb : 0 < b)
    (hq : 0 < q) (eprof : prof = b + (q - b) * exp ((-vs) * x / Ds)) :
    Ds * deriv (fun x ↦ b + (q - b) * exp ((-vs) * x / Ds)) x + vs * prof = vs * b := by
  subst eprof
  have hder : HasDerivAt (fun x ↦ b + (q - b) * exp ((-vs) * x / Ds)) _ x :=
    ((((hasDerivAt_id' _).const_mul (-vs)).div_const Ds).exp.const_mul (q - b)).const_add b
  rw [hder.deriv]
  field_simp
  ring

/-- At the surface fraction css = b/(rs−(rs−1)·b), the emitted atoms have the bulk composition: f(css) = b. -/
theorem emitted_fraction_at_steady_surface_equals_bulk (rs b css : ℝ) (hrs : 0 < rs) (hb : 0 < b) (hne : rs - (rs - 1) * b ≠ 0)
    (hne1 : 1 + (rs - 1) * css ≠ 0) (ecss : css = b / (rs - (rs - 1) * b)) :
    rs * css / (1 + (rs - 1) * css) = b := by
  subst ecss
  grind

/-- In the two-layer model, the rates of change of the two A fractions add up to ws·(b−fs), in which the swap rate Gs does not appear. -/
theorem swap_rate_cancels_in_sum_of_layer_rates (Gs ws rs b u0 u1 fs rate0 rate1 : ℝ) (hGs : 0 < Gs) (hws : 0 < ws) (hrs : 0 < rs)
    (hb : 0 < b) (hu0 : 0 < u0) (hu1 : 0 < u1) (hne : 1 + (rs - 1) * u0 ≠ 0)
    (efs : fs = rs * u0 / (1 + (rs - 1) * u0))
    (erate0 : rate0 = ws * u1 + Gs * (u1 - u0) - ws * fs)
    (erate1 : rate1 = ws * b - ws * u1 - Gs * (u1 - u0)) :
    rate0 + rate1 = ws * (b - fs) := by
  subst erate1 erate0 efs
  ring

/-- With css = b/(rs−(rs−1)·b) in the surface layer and c1s = b + (Gs/(Gs+ws))·(css−b) beneath it, the changes in the surface layer's A fraction from refilling, swaps and emission sum to zero. -/
theorem surface_layer_rate_vanishes_at_steady_values (Gs ws rs b css c1s : ℝ) (hGs : 0 < Gs) (hws : 0 < ws) (hrs : 0 < rs) (hb : 0 < b)
    (hne : rs - (rs - 1) * b ≠ 0) (hne1 : 1 + (rs - 1) * css ≠ 0)
    (ecss : css = b / (rs - (rs - 1) * b)) (ec1s : c1s = b + Gs / (Gs + ws) * (css - b)) :
    ws * c1s + Gs * (c1s - css) - ws * (rs * css / (1 + (rs - 1) * css)) + ws = ws := by
  subst ec1s ecss
  grind

/-- With css in the surface layer and c1s = b + (Gs/(Gs+ws))·(css−b) in the second layer, the supply of A from the bulk balances the second layer's net transfer of A to the surface layer by refilling and swaps. -/
theorem second_layer_rate_vanishes_at_steady_values (Gs ws rs b css c1s : ℝ) (hGs : 0 < Gs) (hws : 0 < ws) (hrs : 0 < rs) (hb : 0 < b)
    (hne : rs - (rs - 1) * b ≠ 0) (ecss : css = b / (rs - (rs - 1) * b))
    (ec1s : c1s = b + Gs / (Gs + ws) * (css - b)) :
    ws * b - ws * c1s - Gs * (c1s - css) + ws = ws := by
  subst ec1s ecss
  field_simp
  ring

/-- For Ps > 0, the ratio of removal rate to swap rate, the derivative of ln(1+Ps) − 2·Ps/(2+Ps) with respect to Ps is Ps²/((1+Ps)(2+Ps)²). -/
theorem derivative_of_log_minus_rational_term (Ps : ℝ) (hPs : 0 < Ps) :
    deriv (fun Ps ↦ log (1 + Ps) - 2 * Ps / (2 + Ps)) Ps = Ps ^ 2 / ((1 + Ps) * (2 + Ps) ^ 2) := by
  have hder : HasDerivAt (fun Ps ↦ log (1 + Ps) - 2 * Ps / (2 + Ps)) _ Ps :=
    (((hasDerivAt_id' _).const_add 1).log (by positivity)).fun_sub (((hasDerivAt_id' _).const_mul 2).fun_div ((hasDerivAt_id' _).const_add 2) (by positivity))
  rw [hder.deriv]
  field_simp
  ring

/-- For Ps > 0, the derivative of Ps − ln(1+Ps) with respect to Ps is Ps/(1+Ps). -/
theorem derivative_of_rate_ratio_minus_log (Ps : ℝ) (hPs : 0 < Ps) :
    deriv (fun Ps ↦ Ps - log (1 + Ps)) Ps = Ps / (1 + Ps) := by
  have hder : HasDerivAt (fun Ps ↦ Ps - log (1 + Ps)) _ Ps :=
    (hasDerivAt_id' _).fun_sub (((hasDerivAt_id' _).const_add 1).log (by positivity))
  rw [hder.deriv]
  field_simp
  ring

end SteadySurfaceCompositionOfABinary
